import Mathlib

/-!
# Valley interference in the density of a donor electron, and its variational envelope

A donor electron in a diamond lattice (cubic constant a) occupies the symmetric combination of four L valleys. Its density at a nucleus, which sets the contact hyperfine coupling, is (η/4)(Σ sⱼfⱼ)². Here η is the Bloch density at a nucleus over its cell average, sⱼ = ±1 are the valley signs, and f1, f2, f3, f4 are the envelope values there. For comparison, six valleys at ±k₀ along the cube axes, with periodic parts √η at the sites, give (2η/3)(Σᵢ Fᵢ cos k₀Rᵢ)² at position R, with envelopes Fᵢ.

An exponential trial envelope with transverse radius aₜ and axial radius λaₜ (0 < λ < 1) has effective-mass energy Ks/x² − Us/x in units of ħ²/(mₜa*²). Here x = aₜ/a*, a* is the screened Bohr radius for the transverse mass mₜ, Ks = (2 + mₜ/(mₗλ²))/6 with longitudinal mass mₗ, and Us = arccos(λ)/√(1−λ²).
-/

open Real

namespace ValleyInterferenceInTheDensityOf

/-- At the donor, where all phases are zero and the envelopes share the value f1, the six-valley density divided by η equals 6·f1². -/
theorem six_valley_density_at_donor (f1 : ℝ) :
    2 / 3 * (f1 * cos 0 + f1 * cos 0 + f1 * cos 0) ^ 2 = 6 * f1 ^ 2 := by
  simp
  ring

/-- With the four envelopes held constant over a cubic cell, the average of (Σ sⱼfⱼ)² over the sign patterns of its eight sites equals the incoherent sum f1² + f2² + f3² + f4². -/
theorem cross_terms_cancel_in_cell_average (f1 f2 f3 f4 : ℝ) :
    ((f1 + f2 + f3 + f4) ^ 2 + ((-f1) - f2 + f3 + f4) ^ 2 + ((-f1) + f2 - f3 + f4) ^ 2 + ((-f1) + f2 + f3 - f4) ^ 2 + (f1 - f2 - f3 - f4) ^ 2 + ((-f1) + f2 - f3 - f4) ^ 2 + ((-f1) - f2 + f3 - f4) ^ 2 + ((-f1) - f2 - f3 + f4) ^ 2) / 8 = f1 ^ 2 + f2 ^ 2 + f3 ^ 2 + f4 ^ 2 := by
  ring

/-- At the site (a/4)(2,2,0), where the four valleys have phases π, 0, 0, −π and envelopes f1, f2, f2, f1, the density divided by η equals (f2 − f1)². -/
theorem density_at_site_220_is_squared_envelope_difference (f1 f2 : ℝ) :
    (f1 * cos π + f2 * cos 0 + f2 * cos 0 + f1 * cos (-π)) ^ 2 / 4 = (f2 - f1) ^ 2 := by
  simp
  ring

/-- For positive Ks and Us, the kinetic term Ks/x² and the magnitude Us/x of the Coulomb term have equal derivatives with respect to x at x = 2·Ks/Us. Their difference, the trial energy, is thus stationary at that scaled radius. -/
theorem trial_energy_stationary_in_radius (Ks Us : ℝ) (hKs : 0 < Ks) (hUs : 0 < Us) :
    deriv (fun x ↦ Ks / x ^ 2) (2 * Ks / Us) = deriv (fun x ↦ Us / x) (2 * Ks / Us) := by
  have hder1 : HasDerivAt (fun x ↦ Ks / x ^ 2) _ (2 * Ks / Us) :=
    (hasDerivAt_const _ Ks).fun_div ((hasDerivAt_id' _).fun_pow 2) (by positivity)
  have hder2 : HasDerivAt (fun x ↦ Us / x) _ (2 * Ks / Us) :=
    (hasDerivAt_const _ Us).fun_div (hasDerivAt_id' _) (by positivity)
  rw [hder1.deriv, hder2.deriv]
  grind

/-- For positive Ks and Us, the dimensionless trial energy Ks/x² − Us/x takes the value −Us²/(4·Ks) at x = 2·Ks/Us. -/
theorem trial_energy_at_stationary_radius (Ks Us : ℝ) (hKs : 0 < Ks) (hUs : 0 < Us) :
    Ks / (2 * Ks / Us) ^ 2 - Us / (2 * Ks / Us) = (-Us ^ 2) / (4 * Ks) := by
  field_simp
  ring

end ValleyInterferenceInTheDensityOf
